import Mathlib

/-!
# Body voltage of a floating-body SOI transistor: diode balance and capacitive divider

In a silicon-on-insulator transistor without a body contact, source, gate and substrate are held at fixed potentials. Impact ionization feeds current into the body. The body-source diode removes Isat·exp(v/vt), where v is the body-source voltage, Isat the saturation current and vt = n·k·T/q the thermal voltage times the ideality n. At steady bias the two currents are equal, so v = vt·ln(Ii/Isat) for an ionization current Ii. As an example, Ii is taken as Iz·x·exp(−B/x), with constants Iz and B and with x the drain voltage measured from a fixed reference.

C1 is the drain-body capacitance and C2 the total body capacitance, including C1, so C2 − C1 couples the body to fixed potentials. The capacitances are constant. At high frequency the ratio of small-signal body voltage to drain voltage tends to C1/C2. All variables in the theorems are positive.
-/

open Real

namespace BodyVoltageOfAFloatingBody

/-- The diode conductance, the derivative of the current Isat·exp(v/vt) with respect to the body voltage v, equals that current divided by vt. -/
theorem diode_conductance_eq_current_div_vt (Isat vt v : ℝ) (hIsat : 0 < Isat) (hvt : 0 < vt) (hv : 0 < v) :
    deriv (fun v ↦ Isat * exp (v / vt)) v = Isat * exp (v / vt) / vt := by
  have hder : HasDerivAt (fun v ↦ Isat * exp (v / vt)) _ v :=
    ((hasDerivAt_id' _).div_const vt).exp.const_mul Isat
  rw [hder.deriv]
  ring

/-- For the ionization current Iz·x·exp(−B/x), the steady body voltage vt·ln(Iz·x·exp(−B/x)/Isat) has the derivative vt·(1/x + B/x²) with respect to x. -/
theorem steady_body_voltage_slope (x Isat Iz B vt : ℝ) (hx : 0 < x) (hIsat : 0 < Isat) (hIz : 0 < Iz) (hB : 0 < B)
    (hvt : 0 < vt) :
    deriv (fun x ↦ vt * log (Iz * x * exp ((-B) / x) / Isat)) x = vt * (1 / x + B / x ^ 2) := by
  have hder : HasDerivAt (fun x ↦ vt * log (Iz * x * exp ((-B) / x) / Isat)) _ x :=
    (((((hasDerivAt_id' _).const_mul Iz).fun_mul ((hasDerivAt_const _ (-B)).fun_div (hasDerivAt_id' _) (by positivity)).exp).div_const Isat).log (by positivity)).const_mul vt
  rw [hder.deriv]
  field_simp
  ring

/-- When the body follows the drain in the ratio C1/C2, the small-signal charge on the drain-body capacitance equals that on the remaining body capacitances. Per unit drain voltage these charges are C1·(1 − C1/C2) and (C2 − C1)·C1/C2. -/
theorem capacitive_divider_balances_body_charge (C1 C2 : ℝ) (hC1 : 0 < C1) (hC2 : 0 < C2) :
    C1 * (1 - C1 / C2) = (C2 - C1) * C1 / C2 := by
  field_simp

end BodyVoltageOfAFloatingBody
